import Mathlib

/-!
# Deuterium coverage during silicon growth from SiD₄

Silicon grows from SiD₄ gas on a model Si(100) surface whose sites are either free or hold one D atom. The D atoms are distributed at random. A molecule needs two neighbouring free sites to adsorb and passes four D atoms to the surface. Deuterium desorbs by a first-order process and does not return.

The ratio A = 4·S₀·F/(k·Nₛ) is positive, where S₀ is the sticking probability on a surface free of D, F the flux of molecules onto the surface, k the desorption constant and Nₛ the number of sites per area. Xf = (√(1 + 4A) − 1)/(2A) is the steady fraction of free sites, and d > 0 is the steady coverage minus the current coverage, where coverage means the fraction of occupied sites.
-/

open Real

namespace DeuteriumCoverageDuringSiliconGrowthFrom

/-- At the free-site fraction Xf, the supply of D atoms by adsorption equals their loss by desorption, both per site and divided by k. -/
theorem adsorption_balances_desorption_at_steady_free_fraction (A Xf : ℝ) (hA : 0 < A) (eXf : Xf = (√(1 + 4 * A) - 1) / (2 * A)) :
    A * Xf ^ 2 = 1 - Xf := by
  subst eXf
  grind

/-- When the coverage lies below its steady value by d, the net gain of D atoms per site and time, divided by k, is √(1 + 4A)·d + A·d². -/
theorem net_deuterium_uptake_below_steady_coverage (A d Xf : ℝ) (hA : 0 < A) (hd : 0 < d) (eXf : Xf = (√(1 + 4 * A) - 1) / (2 * A)) :
    A * (Xf + d) ^ 2 - (1 - Xf - d) = √(1 + 4 * A) * d + A * d ^ 2 := by
  subst eXf
  grind

end DeuteriumCoverageDuringSiliconGrowthFrom
